import Mathlib

/-!
# Separating overall axial rotation from torsion for the two rings of ferrocene

Ferrocene, Fe(C₅H₅)₂, is modelled as two identical rigid, planar, regular pentagonal rings that turn about a common axis with no torsional potential. Ia > 0 is the moment of inertia of one ring about this axis. The rings carry axial angular momenta ħ·k1 and ħ·k2. The quantum numbers k1 and k2 are integers in the model; the identities below hold for all real values. K = k1 + k2 is the quantum number of overall rotation about the axis, and m = (k1 − k2)/2 is that of the torsion, the difference of the two ring angles. The symbols t1 and t2 are angles by which the first and second ring are turned, as in a permutation of identical nuclei. Such a turn multiplies a state by the phase factor exp(i(k1·t1 + k2·t2)).
-/

open Real

namespace SeparatingOverallAxialRotationFromTorsion

/-- The axial kinetic energy of the two rings, divided by ħ², equals an overall rotation term K²/(4·Ia) plus a torsional term m²/(2I), with the reduced moment of inertia I = Ia/2. -/
theorem axial_energy_splits_into_overall_rotation_and_torsion (k1 k2 Ia : ℝ) (hIa : 0 < Ia) :
    (k1 ^ 2 + k2 ^ 2) / (2 * Ia) = (k1 + k2) ^ 2 / (4 * Ia) + ((k1 - k2) / 2) ^ 2 / (2 * (Ia / 2)) := by
  ring

/-- The phase k1·t1 + k2·t2 from turning the two rings equals K times the mean turning angle (t1 + t2)/2 plus m times the relative turning angle t1 − t2. -/
theorem ring_turn_phase_splits_into_overall_rotation_and_torsion (k1 k2 t1 t2 : ℝ) :
    k1 * t1 + k2 * t2 = (k1 + k2) * (t1 + t2) / 2 + (k1 - k2) / 2 * (t1 - t2) := by
  ring

end SeparatingOverallAxialRotationFromTorsion
